import Mathlib

/-!
# Vapour pressures over a metal and its oxide as functions of oxygen pressure

Ideal gases are in equilibrium with a condensed metal M or its oxide MOₓ at fixed temperature. Pressures are partial pressures divided by 1 bar; P is that of O₂, and P times a P-derivative is the derivative with respect to ln P.

A vapour species MₖO_y has k metal and y oxygen atoms. r is RT, muM and muox are the chemical potentials of condensed metal and oxide (per formula unit), and muO2 and mui are the standard chemical potentials of O₂ and the species.

For the gas over MgO, ca·√P is the pressure of O atoms, cb/√P the joint pressure of Mg and Mg₂O, and cc the constant pressure of MgO vapour. Xsym is the oxygen excess: O atoms minus Mg atoms in the gas, each species weighted by its pressure. All quantities except Xsym are assumed positive.
-/

open Real

namespace VapourPressuresOverAMetalAnd

/-- Over the condensed metal, the logarithm of the pressure of the species MₖO_y has the constant slope y/2 with respect to ln P. -/
theorem log_vapour_pressure_slope_over_metal (k y P r muM muO2 mui : ℝ) (hk : 0 < k) (hy : 0 < y) (hP : 0 < P) (hr : 0 < r)
    (hmuM : 0 < muM) (hmuO2 : 0 < muO2) (hmui : 0 < mui) :
    P * deriv (fun P ↦ (k * muM + y * ((muO2 + r * log P) / 2) - mui) / r) P = y / 2 := by
  have hder : HasDerivAt (fun P ↦ (k * muM + y * ((muO2 + r * log P) / 2) - mui) / r) _ P :=
    ((((((((hasDerivAt_id' _).log (by positivity)).const_mul r).const_add muO2).div_const 2).const_mul y).const_add (k * muM)).sub_const mui).div_const r
  rw [hder.deriv]
  field_simp

/-- Over the oxide MOₓ, the logarithm of the pressure of the species MₖO_y has the constant slope (y − kx)/2 with respect to ln P. -/
theorem log_vapour_pressure_slope_over_oxide (x k y P r muox muO2 mui : ℝ) (hx : 0 < x) (hk : 0 < k) (hy : 0 < y) (hP : 0 < P)
    (hr : 0 < r) (hmuox : 0 < muox) (hmuO2 : 0 < muO2) (hmui : 0 < mui) :
    P * deriv (fun P ↦ (k * (muox - x * ((muO2 + r * log P) / 2)) + y * ((muO2 + r * log P) / 2) - mui) / r) P = (y - k * x) / 2 := by
  have hder : HasDerivAt (fun P ↦ (k * (muox - x * ((muO2 + r * log P) / 2)) + y * ((muO2 + r * log P) / 2) - mui) / r) _ P :=
    ((((((((((hasDerivAt_id' _).log (by positivity)).const_mul r).const_add muO2).div_const 2).const_mul x).const_sub muox).const_mul k).fun_add ((((((hasDerivAt_id' _).log (by positivity)).const_mul r).const_add muO2).div_const 2).const_mul y)).sub_const mui).div_const r
  rw [hder.deriv]
  field_simp
  ring

/-- Over MgO, the derivative of the total pressure of O₂, O, MgO, Mg and Mg₂O with respect to ln P is half the gas's oxygen excess. -/
theorem total_pressure_derivative_eq_half_oxygen_excess (P ca cb cc Xsym : ℝ) (hP : 0 < P) (hca : 0 < ca) (hcb : 0 < cb) (hcc : 0 < cc)
    (eXsym : Xsym = 2 * P + ca * √P - cb / √P) :
    P * deriv (fun P ↦ P + ca * √P + cc + cb / √P) P = Xsym / 2 := by
  subst eXsym
  have hder : HasDerivAt (fun P ↦ P + ca * √P + cc + cb / √P) _ P :=
    (((hasDerivAt_id' _).fun_add (((hasDerivAt_id' _).sqrt (by positivity)).const_mul ca)).add_const cc).fun_add ((hasDerivAt_const _ cb).fun_div ((hasDerivAt_id' _).sqrt (by positivity)) (by positivity))
  rw [hder.deriv]
  grind

end VapourPressuresOverAMetalAnd
